import Mathlib

/-!
# Light scatter from rough mirror and lens surfaces

A scalar plane wave of wavelength w meets a rough surface at normal incidence. The surface is a thin phase screen, and scattering angles are small. Its heights are stationary, zero-mean and Gaussian, with rms value s and covariance s²·exp(−r²/L²) at separation r; L is the correlation length. The rms phase error g is 4πs/w for reflection from a mirror and 2πps/w for transmission through a lens surface of refractive index n in air, where p = |n − 1|. The scattered fraction of the power is 1 − exp(−g²), about g² for small g. The rms angle of the scattered light is θ₀ = w/(πL) for small g and approaches g·θ₀ for large g. The theorems check two algebraic steps with these expressions, for positive p, s, w and L.
-/

open Real

namespace LightScatterFromRoughMirrorAnd

/-- At equal rms roughness s and wavelength w, the phase variance (4πs/w)² of a mirror divided by the phase variance (2πps/w)² of a lens surface is 4/p², where p = |n − 1|. -/
theorem mirror_to_lens_phase_variance_ratio (p s w : ℝ) (hp : 0 < p) (hs : 0 < s) (hw : 0 < w) :
    (4 * π * s / w) ^ 2 / (2 * π * p * s / w) ^ 2 = 4 / p ^ 2 := by
  field_simp
  ring

/-- A mirror's rms phase error 4πs/w times the scattering angle scale θ₀ = w/(πL) equals 4s/L, independent of the wavelength w. -/
theorem mirror_rms_phase_times_angle_scale_independent_of_wavelength (s w L : ℝ) (hs : 0 < s) (hw : 0 < w) (hL : 0 < L) :
    4 * π * s / w * (w / (π * L)) = 4 * s / L := by
  field_simp

end LightScatterFromRoughMirrorAnd
